import Mathlib

/-!
# Sensitivity of surface tension and contact angle to meniscus force, height and solder density

A wide vertical plate stands at rest in molten solder, with uniform surface tension and contact angle. Fs is the downward force on the plate after subtracting its weight, hs the meniscus height, rs the solder density times gravitational acceleration (ρg), Vs the plate volume below the flat solder level, and ps the plate perimeter; all five are positive. The buoyancy-corrected force per unit perimeter is ws = (Fs + rs·Vs)/ps, and bs = rs·Vs/(ps·ws) is the share of buoyancy in it.

Force balance and the Young–Laplace law give the formulas taken here as premises: the surface tension is gs = rs·hs²/4 + ws²/(rs·hs²), and the contact angle in radians is θ = π/2 − 2·arctan(rs·hs²/(2·ws)). Then ss = 1 − rs·hs²/(2·gs) is sin θ, and ws/gs is cos θ. Each derivative varies one of Fs, hs, rs, holding the other two, Vs and ps fixed.
-/

open Real

namespace SensitivityOfSurfaceTensionAndContact

/-- The relative change of the inferred surface tension per relative change of the meniscus height, (hs/gs)·∂gs/∂hs, equals −2·ss, that is −2 sin θ. -/
theorem surface_tension_relative_sensitivity_to_height (Fs rs hs Vs ps ws gs ss : ℝ) (hFs : 0 < Fs) (hrs : 0 < rs) (hhs : 0 < hs) (hVs : 0 < Vs)
    (hps : 0 < ps) (ews : ws = (Fs + rs * Vs) / ps)
    (egs : gs = rs * hs ^ 2 / 4 + ws ^ 2 / (rs * hs ^ 2))
    (ess : ss = 1 - rs * hs ^ 2 / (2 * gs)) :
    hs * deriv (fun hs ↦ rs * hs ^ 2 / 4 + ((Fs + rs * Vs) / ps) ^ 2 / (rs * hs ^ 2)) hs / gs = (-2) * ss := by
  subst ess egs ews
  have hder : HasDerivAt (fun hs ↦ rs * hs ^ 2 / 4 + ((Fs + rs * Vs) / ps) ^ 2 / (rs * hs ^ 2)) _ hs :=
    ((((hasDerivAt_id' _).fun_pow 2).const_mul rs).div_const 4).fun_add ((hasDerivAt_const _ (((Fs + rs * Vs) / ps) ^ 2)).fun_div (((hasDerivAt_id' _).fun_pow 2).const_mul rs) (by positivity))
  rw [hder.deriv]
  field_simp
  ring

/-- The change of the inferred contact angle per relative change of the force reading, Fs·∂θ/∂Fs, equals (ws/gs)·(1 − bs), that is (1 − bs)·cos θ. -/
theorem contact_angle_sensitivity_to_force (Fs rs hs Vs ps ws bs gs : ℝ) (hFs : 0 < Fs) (hrs : 0 < rs) (hhs : 0 < hs) (hVs : 0 < Vs)
    (hps : 0 < ps) (ews : ws = (Fs + rs * Vs) / ps) (ebs : bs = rs * Vs / (ps * ws))
    (egs : gs = rs * hs ^ 2 / 4 + ws ^ 2 / (rs * hs ^ 2)) :
    Fs * deriv (fun Fs ↦ π / 2 - 2 * arctan (rs * hs ^ 2 / (2 * ((Fs + rs * Vs) / ps)))) Fs = ws / gs * (1 - bs) := by
  subst egs ebs ews
  have hder : HasDerivAt (fun Fs ↦ π / 2 - 2 * arctan (rs * hs ^ 2 / (2 * ((Fs + rs * Vs) / ps)))) _ Fs :=
    (((hasDerivAt_const _ (rs * hs ^ 2)).fun_div ((((hasDerivAt_id' _).add_const (rs * Vs)).div_const ps).const_mul 2) (by positivity)).arctan.const_mul 2).const_sub (π / 2)
  rw [hder.deriv]
  field_simp
  ring

/-- The change of the inferred contact angle per relative change of the solder's weight density, rs·∂θ/∂rs, equals −(ws/gs)·(1 − bs), that is −(1 − bs)·cos θ. The density is varied both in the height term and in the buoyancy correction. -/
theorem contact_angle_sensitivity_to_density (Fs rs hs Vs ps ws bs gs : ℝ) (hFs : 0 < Fs) (hrs : 0 < rs) (hhs : 0 < hs) (hVs : 0 < Vs)
    (hps : 0 < ps) (ews : ws = (Fs + rs * Vs) / ps) (ebs : bs = rs * Vs / (ps * ws))
    (egs : gs = rs * hs ^ 2 / 4 + ws ^ 2 / (rs * hs ^ 2)) :
    rs * deriv (fun rs ↦ π / 2 - 2 * arctan (rs * hs ^ 2 / (2 * ((Fs + rs * Vs) / ps)))) rs = (-(ws / gs)) * (1 - bs) := by
  subst egs ebs ews
  have hder : HasDerivAt (fun rs ↦ π / 2 - 2 * arctan (rs * hs ^ 2 / (2 * ((Fs + rs * Vs) / ps)))) _ rs :=
    ((((hasDerivAt_id' _).mul_const (hs ^ 2)).fun_div (((((hasDerivAt_id' _).mul_const Vs).const_add Fs).div_const ps).const_mul 2) (by positivity)).arctan.const_mul 2).const_sub (π / 2)
  rw [hder.deriv]
  field_simp
  ring

/-- The change of the inferred contact angle per relative change of the meniscus height, hs·∂θ/∂hs, equals −2·ws/gs, that is −2 cos θ. -/
theorem contact_angle_sensitivity_to_height (Fs rs hs Vs ps ws gs : ℝ) (hFs : 0 < Fs) (hrs : 0 < rs) (hhs : 0 < hs) (hVs : 0 < Vs)
    (hps : 0 < ps) (ews : ws = (Fs + rs * Vs) / ps)
    (egs : gs = rs * hs ^ 2 / 4 + ws ^ 2 / (rs * hs ^ 2)) :
    hs * deriv (fun hs ↦ π / 2 - 2 * arctan (rs * hs ^ 2 / (2 * ((Fs + rs * Vs) / ps)))) hs = (-2) * ws / gs := by
  subst egs ews
  have hder : HasDerivAt (fun hs ↦ π / 2 - 2 * arctan (rs * hs ^ 2 / (2 * ((Fs + rs * Vs) / ps)))) _ hs :=
    (((((hasDerivAt_id' _).fun_pow 2).const_mul rs).div_const (2 * ((Fs + rs * Vs) / ps))).arctan.const_mul 2).const_sub (π / 2)
  rw [hder.deriv]
  field_simp
  ring

end SensitivityOfSurfaceTensionAndContact
